import Mathlib

/-!
# Ferromagnetic exchange through an empty orbital

Two neighbouring ions hold one electron each, in orbitals a (ion 1) and b (ion 2) of equal energy. Only the a electron can hop, into the empty orbital a of ion 2 and back, with effective amplitude ts. Ups is the repulsion between electrons in different orbitals of one ion, Us the repulsion within one orbital, and Js Hund's exchange. The state after the hop lies at Ups − Js for the spin triplet and Ups + Js for the spin singlet. For hopping weak compared with these energies, second-order perturbation theory gives the level energies −ts²/(Ups − Js) and −ts²/(Ups + Js), which are taken as premises. Invariance of the interaction under rotation of the orbitals into each other gives the further premise that the interorbital repulsion is Us − 2·Js.
-/

open Real

namespace FerromagneticExchangeThroughAnEmptyOrbital

/-- The second-order energy of the triplet minus that of the singlet equals −2·ts²·Js/(Ups² − Js²). -/
theorem triplet_sub_singlet_energy_eq (ts Ups Js : ℝ) (hts : 0 < ts) (hUps : 0 < Ups) (hJs : 0 < Js) (hne : Ups - Js ≠ 0)
    (hne1 : Ups ^ 2 - Js ^ 2 ≠ 0) :
    (-ts ^ 2) / (Ups - Js) + ts ^ 2 / (Ups + Js) = (-2) * ts ^ 2 * Js / (Ups ^ 2 - Js ^ 2) := by
  field_simp
  ring

/-- With the interorbital repulsion written as Us − 2·Js, its square minus the square of Hund's exchange equals (Us − 3·Js)·(Us − Js). -/
theorem interorbital_sq_sub_hund_sq_factorization (Us Js : ℝ) (hUs : 0 < Us) (hJs : 0 < Js) :
    (Us - 2 * Js) ^ 2 - Js ^ 2 = (Us - 3 * Js) * (Us - Js) := by
  ring

end FerromagneticExchangeThroughAnEmptyOrbital
